import Mathlib

/-!
# Step bunching on a growing vicinal surface: feeding bias against step repulsion

Straight steps advance by quasi-static adatom diffusion (coefficient D, deposition rate Fs, no desorption) and repel with energy As/l² per length. A terrace spans 0≤x≤l; l also denotes the mean width. Its rear and front steps have equilibrium coverages t0, t1 and attachment coefficients D/dL, D/dU; JU is the current into the front step. The bias (bs, bsym) is the width derivative of front-minus-rear current, divided by Fs. Ks or Ksym is the repulsive smoothing coefficient, Om the site area, kT the thermal energy, cb the even train's equilibrium coverage. A mode with phase advance k per step has sv = 1−cos k. On a six-terrace ring, w0…w5 are width deviations, Lw0…Lw5 are 2wₙ−wₙ₊₁−wₙ₋₁, and LLw0 applies this operation twice; vel0, vel1 are terrace 0's linearized rear and front step velocities minus Fs·l. y is bs·Fs/(16·Ks) or dL+dU, as stated.
-/

open Real

namespace StepBunchingOnAGrowingVicinal

/-- For the parabolic coverage profile θ on a terrace, the diffusion current D·θ′(0) into the rear step equals the attachment current (D/dL)(θ(0) − t0). -/
theorem coverage_satisfies_rear_step_condition (l D dL dU Fs t0 t1 : ℝ) (hl : 0 < l) (hD : 0 < D) (hdL : 0 < dL) (hdU : 0 < dU)
    (hFs : 0 < Fs) (ht0 : 0 < t0) (ht1 : 0 < t1) :
    D * deriv (fun x ↦ t0 + (Fs * l * (l / 2 + dU) + D * (t1 - t0)) / (l + dL + dU) * (x + dL) / D - Fs * x ^ 2 / (2 * D)) 0 = D / dL * (t0 + (Fs * l * (l / 2 + dU) + D * (t1 - t0)) / (l + dL + dU) * (0 + dL) / D - Fs * 0 ^ 2 / (2 * D) - t0) := by
  have hder : HasDerivAt (fun x ↦ t0 + (Fs * l * (l / 2 + dU) + D * (t1 - t0)) / (l + dL + dU) * (x + dL) / D - Fs * x ^ 2 / (2 * D)) _ 0 :=
    (((((hasDerivAt_id' _).add_const dL).const_mul ((Fs * l * (l / 2 + dU) + D * (t1 - t0)) / (l + dL + dU))).div_const D).const_add t0).fun_sub ((((hasDerivAt_id' _).fun_pow 2).const_mul Fs).div_const (2 * D))
  rw [hder.deriv]
  field_simp
  ring

/-- For the same profile, the diffusion current −D·θ′(l) into the front step equals the attachment current (D/dU)(θ(l) − t1). -/
theorem coverage_satisfies_front_step_condition (l D dL dU Fs t0 t1 : ℝ) (hl : 0 < l) (hD : 0 < D) (hdL : 0 < dL) (hdU : 0 < dU)
    (hFs : 0 < Fs) (ht0 : 0 < t0) (ht1 : 0 < t1) :
    -(D * deriv (fun x ↦ t0 + (Fs * l * (l / 2 + dU) + D * (t1 - t0)) / (l + dL + dU) * (x + dL) / D - Fs * x ^ 2 / (2 * D)) l) = D / dU * (t0 + (Fs * l * (l / 2 + dU) + D * (t1 - t0)) / (l + dL + dU) * (l + dL) / D - Fs * l ^ 2 / (2 * D) - t1) := by
  have hder : HasDerivAt (fun x ↦ t0 + (Fs * l * (l / 2 + dU) + D * (t1 - t0)) / (l + dL + dU) * (x + dL) / D - Fs * x ^ 2 / (2 * D)) _ l :=
    (((((hasDerivAt_id' _).add_const dL).const_mul ((Fs * l * (l / 2 + dU) + D * (t1 - t0)) / (l + dL + dU))).div_const D).const_add t0).fun_sub ((((hasDerivAt_id' _).fun_pow 2).const_mul Fs).div_const (2 * D))
  rw [hder.deriv]
  field_simp
  ring

/-- The diffusion current into the front step is the deposit share Fs·l(l/2 + dL)/(l + dL + dU) minus the exchange current D(t1 − t0)/(l + dL + dU). -/
theorem current_into_front_step (l D dL dU Fs t0 t1 JU : ℝ) (hl : 0 < l) (hD : 0 < D) (hdL : 0 < dL) (hdU : 0 < dU)
    (hFs : 0 < Fs) (ht0 : 0 < t0) (ht1 : 0 < t1)
    (eJU : JU = (Fs * l * (l / 2 + dL) - D * (t1 - t0)) / (l + dL + dU)) :
    -(D * deriv (fun x ↦ t0 + (Fs * l * (l / 2 + dU) + D * (t1 - t0)) / (l + dL + dU) * (x + dL) / D - Fs * x ^ 2 / (2 * D)) l) = JU := by
  subst eJU
  have hder : HasDerivAt (fun x ↦ t0 + (Fs * l * (l / 2 + dU) + D * (t1 - t0)) / (l + dL + dU) * (x + dL) / D - Fs * x ^ 2 / (2 * D)) _ l :=
    (((((hasDerivAt_id' _).add_const dL).const_mul ((Fs * l * (l / 2 + dU) + D * (t1 - t0)) / (l + dL + dU))).div_const D).const_add t0).fun_sub ((((hasDerivAt_id' _).fun_pow 2).const_mul Fs).div_const (2 * D))
  rw [hder.deriv]
  field_simp
  ring

/-- With equal equilibrium coverages at both steps, the derivative of the front-minus-rear current with respect to terrace width is bsym·Fs, where bsym = (dL² − dU²)/(l + dL + dU)². -/
theorem feeding_bias_from_attachment_lengths (l D dL dU Fs t0 bsym : ℝ) (hl : 0 < l) (hD : 0 < D) (hdL : 0 < dL) (hdU : 0 < dU)
    (hFs : 0 < Fs) (ht0 : 0 < t0) (ebsym : bsym = (dL ^ 2 - dU ^ 2) / (l + dL + dU) ^ 2) :
    deriv (fun l ↦ (Fs * l * (l / 2 + dL) - D * (t0 - t0)) / (l + dL + dU) - (Fs * l * (l / 2 + dU) + D * (t0 - t0)) / (l + dL + dU)) l = bsym * Fs := by
  subst ebsym
  have hder : HasDerivAt (fun l ↦ (Fs * l * (l / 2 + dL) - D * (t0 - t0)) / (l + dL + dU) - (Fs * l * (l / 2 + dU) + D * (t0 - t0)) / (l + dL + dU)) _ l :=
    (((((hasDerivAt_id' _).const_mul Fs).fun_mul (((hasDerivAt_id' _).div_const 2).add_const dL)).sub_const (D * (t0 - t0))).fun_div (((hasDerivAt_id' _).add_const dL).add_const dU) (by positivity)).fun_sub (((((hasDerivAt_id' _).const_mul Fs).fun_mul (((hasDerivAt_id' _).div_const 2).add_const dU)).add_const (D * (t0 - t0))).fun_div (((hasDerivAt_id' _).add_const dL).add_const dU) (by positivity))
  rw [hder.deriv]
  ring

/-- The mode growth rate bs·Fs·sv − 4·Ks·sv² has the derivative bs·Fs − 8·Ks·sv with respect to sv. -/
theorem growth_rate_slope (Fs Ks sv bs : ℝ) (hFs : 0 < Fs) (hKs : 0 < Ks) (hsv : 0 < sv) (hbs : 0 < bs) :
    deriv (fun sv ↦ bs * Fs * sv - 4 * Ks * sv ^ 2) sv = bs * Fs - 8 * Ks * sv := by
  have hder : HasDerivAt (fun sv ↦ bs * Fs * sv - 4 * Ks * sv ^ 2) _ sv :=
    ((hasDerivAt_id' _).const_mul (bs * Fs)).fun_sub (((hasDerivAt_id' _).fun_pow 2).const_mul (4 * Ks))
  rw [hder.deriv]
  ring

/-- The mode growth rate equals bs²·Fs²/(16·Ks) minus 4·Ks times the squared distance of sv from bs·Fs/(8·Ks). -/
theorem growth_rate_vertex_form (Fs Ks sv bs : ℝ) (hFs : 0 < Fs) (hKs : 0 < Ks) (hsv : 0 < sv) (hbs : 0 < bs) :
    bs * Fs * sv - 4 * Ks * sv ^ 2 = bs ^ 2 * Fs ^ 2 / (16 * Ks) - 4 * Ks * (sv - bs * Fs / (8 * Ks)) ^ 2 := by
  field_simp
  ring

/-- The widening rate vel1 − vel0 of terrace 0 is the sum of a drift term (Fs/2)(w1 − w5), a bias term (bs·Fs/2)·Lw0 and a repulsion term −Ks·LLw0. -/
theorem terrace_widening_rate (Fs Ks bs w0 w1 w2 w4 w5 Lw0 Lw1 Lw5 LLw0 vel0 vel1 : ℝ) (hFs : 0 < Fs) (hKs : 0 < Ks)
    (hbs : 0 < bs) (eLw0 : Lw0 = 2 * w0 - w1 - w5) (eLw1 : Lw1 = 2 * w1 - w2 - w0)
    (eLw5 : Lw5 = 2 * w5 - w0 - w4) (eLLw0 : LLw0 = 2 * Lw0 - Lw1 - Lw5)
    (evel0 : vel0 = Fs * (1 - bs) / 2 * w0 + Fs * (1 + bs) / 2 * w5 + Ks * (Lw0 - Lw5))
    (evel1 : vel1 = Fs * (1 - bs) / 2 * w1 + Fs * (1 + bs) / 2 * w0 + Ks * (Lw1 - Lw0)) :
    vel1 - vel0 = Fs / 2 * (w1 - w5) + bs * Fs / 2 * Lw0 - Ks * LLw0 := by
  subst evel1 evel0 eLLw0 eLw5 eLw1 eLw0
  ring

/-- On a ring of six terraces, the sum of wₙ·Lwₙ equals the sum of the squared differences between neighbouring widths. -/
theorem width_quadratic_form_eq_sum_sq_differences (w0 w1 w2 w3 w4 w5 Lw0 Lw1 Lw2 Lw3 Lw4 Lw5 : ℝ) (eLw0 : Lw0 = 2 * w0 - w1 - w5)
    (eLw1 : Lw1 = 2 * w1 - w2 - w0) (eLw2 : Lw2 = 2 * w2 - w3 - w1)
    (eLw3 : Lw3 = 2 * w3 - w4 - w2) (eLw4 : Lw4 = 2 * w4 - w5 - w3)
    (eLw5 : Lw5 = 2 * w5 - w0 - w4) :
    w0 * Lw0 + w1 * Lw1 + w2 * Lw2 + w3 * Lw3 + w4 * Lw4 + w5 * Lw5 = (w1 - w0) ^ 2 + (w2 - w1) ^ 2 + (w3 - w2) ^ 2 + (w4 - w3) ^ 2 + (w5 - w4) ^ 2 + (w0 - w5) ^ 2 := by
  subst eLw5 eLw4 eLw3 eLw2 eLw1 eLw0
  ring

/-- When the width deviations alternate between w0 and −w0, the linearized step velocities make the terrace with deviation w0 widen at the rate (2·bs·Fs − 16·Ks)·w0. -/
theorem step_pairing_growth_rate (Fs Ks bs w0 : ℝ) (hFs : 0 < Fs) (hKs : 0 < Ks) (hbs : 0 < bs) :
    Fs * (1 - bs) / 2 * (-w0) + Fs * (1 + bs) / 2 * w0 + Ks * (2 * (-w0) - w0 - w0 - (2 * w0 - (-w0) - (-w0))) - (Fs * (1 - bs) / 2 * w0 + Fs * (1 + bs) / 2 * (-w0) + Ks * (2 * w0 - (-w0) - (-w0) - (2 * (-w0) - w0 - w0))) = (2 * bs * Fs - 16 * Ks) * w0 := by
  ring

/-- With the given expressions for the bias and the smoothing coefficient, the control parameter bsym·Fs/(16·Ksym) equals Fs·kT(dL² − dU²)/(96·D·cb·Om·As) times l⁴/(l + dL + dU). -/
theorem control_parameter_in_material_constants (l D dL dU Fs Om As kT cb Ksym bsym : ℝ) (hl : 0 < l) (hD : 0 < D) (hdL : 0 < dL)
    (hdU : 0 < dU) (hFs : 0 < Fs) (hOm : 0 < Om) (hAs : 0 < As) (hkT : 0 < kT) (hcb : 0 < cb)
    (eKsym : Ksym = 6 * D * cb * Om * As / (kT * l ^ 4 * (l + dL + dU)))
    (ebsym : bsym = (dL ^ 2 - dU ^ 2) / (l + dL + dU) ^ 2) :
    bsym * Fs / (16 * Ksym) = Fs * kT * (dL ^ 2 - dU ^ 2) / (96 * D * cb * Om * As) * l ^ 4 / (l + dL + dU) := by
  subst ebsym eKsym
  field_simp
  ring

/-- In terms of the control parameter y, that is with Ks replaced by bs·Fs/(16y), the mode growth rate is bs·Fs·sv·(1 − sv/(4y)). -/
theorem growth_rate_in_control_parameter (Fs sv y bs : ℝ) (hFs : 0 < Fs) (hsv : 0 < sv) (hy : 0 < y) (hbs : 0 < bs) :
    bs * Fs * sv - 4 * (bs * Fs / (16 * y)) * sv ^ 2 = bs * Fs * sv * (1 - sv / (4 * y)) := by
  ring

/-- The width factor l⁴/(l + y) of the control parameter, where y stands for dL + dU, has the derivative l³(3l + 4y)/(l + y)² with respect to l. -/
theorem control_parameter_width_factor_derivative (l y : ℝ) (hl : 0 < l) (hy : 0 < y) :
    deriv (fun l ↦ l ^ 4 / (l + y)) l = l ^ 3 * (3 * l + 4 * y) / (l + y) ^ 2 := by
  have hder : HasDerivAt (fun l ↦ l ^ 4 / (l + y)) _ l :=
    ((hasDerivAt_id' _).fun_pow 4).fun_div ((hasDerivAt_id' _).add_const y) (by positivity)
  rw [hder.deriv]
  ring

end StepBunchingOnAGrowingVicinal
